import Mathlib

/-!
# Series-resistance correction of the virtual-source velocity in a transistor

A transistor has equal ohmic resistances Ra at source and drain and no gate current. Carriers cross the virtual source, the top of the barrier, with velocity u. Their charge per area is the inversion capacitance per area times the intrinsic overdrive, and k is this capacitance times the channel width. The threshold magnitude falls by d times the intrinsic drain voltage. Vo is the terminal overdrive: gate voltage minus the threshold magnitude at zero drain voltage, plus d times the drain voltage, with both voltages taken at the terminals relative to the source and counted as positive magnitudes. The current Is lowers the intrinsic gate voltage by Is·Ra and the intrinsic drain voltage by 2·Is·Ra. The velocity extracted from terminal voltages without correction is vs = Is/(k·Vo).
-/

open Real

namespace SeriesResistanceCorrectionOfTheVirtual

/-- The current Is = k·u·Vo/(1 + k·u·Ra·(1 + 2d)) equals k·u times the intrinsic overdrive, which is the terminal overdrive Vo reduced by Is·Ra and 2·d·Is·Ra. -/
theorem closed_form_current_satisfies_charge_velocity_relation (k u Ra d Vo Is : ℝ) (hk : 0 < k) (hu : 0 < u) (hRa : 0 < Ra) (hd : 0 < d) (hVo : 0 < Vo)
    (eIs : Is = k * u * Vo / (1 + k * u * Ra * (1 + 2 * d))) :
    Is = k * u * (Vo - Is * Ra - 2 * d * Is * Ra) := by
  subst eIs
  field_simp
  ring

/-- For this current, dividing the extracted velocity vs by 1 − k·Ra·(1 + 2d)·vs gives the carrier velocity u at the virtual source, provided this divisor is nonzero. -/
theorem resistance_corrected_velocity_eq_carrier_velocity (k u Ra d Vo Is vs : ℝ) (hk : 0 < k) (hu : 0 < u) (hRa : 0 < Ra) (hd : 0 < d)
    (hVo : 0 < Vo) (hne : 1 - k * Ra * (1 + 2 * d) * vs ≠ 0)
    (eIs : Is = k * u * Vo / (1 + k * u * Ra * (1 + 2 * d))) (evs : vs = Is / (k * Vo)) :
    vs / (1 - k * Ra * (1 + 2 * d) * vs) = u := by
  subst evs eIs
  field_simp
  ring

end SeriesResistanceCorrectionOfTheVirtual
